import Mathlib

/-!
# Dissociation pressures and disproportionation of an intermediate phase

A metal M and a nonmetal X form three solids a, b, c of fixed composition, with xa, xb = xa+d1 and xc = xb+d2 atoms of X per metal atom (xa, d1, d2 positive). Their pressure-independent Gibbs energies per metal atom are ga, gb, gc. They exchange X with ideal X₂ gas at pressure p, whose chemical potential per molecule is mu+t·y, where t = kT, y = ln(p/p°), and mu is the value at the reference pressure p°. Lba, Lca, Lcb are ln(p/p°) at the dissociation pressures, where the two named solids are in equilibrium with the gas; their formulas are premises. Disproportionation, b → (1−lam)a + lam·c with lam = (xb−xa)/(xc−xa), has Gibbs energy ΔG per metal atom, and pref = (xb−xa)(xc−xb)/(2(xc−xa)). In the last theorem, ga, gb, gc are instead the coefficients of an assumed form ΔG = ga+gb·t+gc·t·ln(t).
-/

open Real

namespace DissociationPressuresAndDisproportionationOfAn

/-- The logarithm of the direct dissociation pressure (c to a), multiplied by its change in composition, equals the sum of the logarithms of the two stepwise pressures (c to b and b to a), each multiplied by its own change in composition. -/
theorem direct_and_stepwise_log_pressure_relation (xa d1 d2 t ga gb gc mu xb Lba xc Lca Lcb : ℝ) (hxa : 0 < xa) (hd1 : 0 < d1)
    (hd2 : 0 < d2) (ht : 0 < t) (hne : xb - xa ≠ 0) (hne1 : xc - xa ≠ 0) (hne2 : xc - xb ≠ 0)
    (exb : xb = xa + d1) (eLba : Lba = (2 * (gb - ga) / (xb - xa) - mu) / t)
    (exc : xc = xa + d1 + d2) (eLca : Lca = (2 * (gc - ga) / (xc - xa) - mu) / t)
    (eLcb : Lcb = (2 * (gc - gb) / (xc - xb) - mu) / t) :
    (xc - xa) * Lca = (xc - xb) * Lcb + (xb - xa) * Lba := by
  subst eLcb eLca exc eLba exb
  field_simp
  ring

/-- The logarithm Lca of the direct dissociation pressure is the mean of the stepwise logarithms Lba and Lcb, with weights lam and 1 − lam. -/
theorem direct_log_pressure_is_weighted_mean (xa d1 d2 t ga gb gc mu xb Lba xc Lca Lcb lam : ℝ) (hxa : 0 < xa) (hd1 : 0 < d1)
    (hd2 : 0 < d2) (ht : 0 < t) (hne : xb - xa ≠ 0) (hne1 : xc - xa ≠ 0) (hne2 : xc - xb ≠ 0)
    (exb : xb = xa + d1) (eLba : Lba = (2 * (gb - ga) / (xb - xa) - mu) / t)
    (exc : xc = xa + d1 + d2) (eLca : Lca = (2 * (gc - ga) / (xc - xa) - mu) / t)
    (eLcb : Lcb = (2 * (gc - gb) / (xc - xb) - mu) / t) (elam : lam = (xb - xa) / (xc - xa)) :
    Lca = lam * Lba + (1 - lam) * Lcb := by
  subst elam eLcb eLca exc eLba exb
  field_simp
  ring

/-- The Gibbs energy of disproportionation of the intermediate phase equals pref·kT times Lcb − Lba, the logarithm of the ratio of the two stepwise dissociation pressures. -/
theorem disproportionation_gibbs_energy_from_stepwise_pressures (xa d1 d2 t ga gb gc mu xb Lba xc Lcb lam pref : ℝ) (hxa : 0 < xa) (hd1 : 0 < d1)
    (hd2 : 0 < d2) (ht : 0 < t) (hne : xb - xa ≠ 0) (hne1 : xc - xb ≠ 0) (hne2 : xc - xa ≠ 0)
    (hne3 : 2 * (xc - xa) ≠ 0) (exb : xb = xa + d1)
    (eLba : Lba = (2 * (gb - ga) / (xb - xa) - mu) / t) (exc : xc = xa + d1 + d2)
    (eLcb : Lcb = (2 * (gc - gb) / (xc - xb) - mu) / t) (elam : lam = (xb - xa) / (xc - xa))
    (epref : pref = (xb - xa) * (xc - xb) / (2 * (xc - xa))) :
    (1 - lam) * ga + lam * gc - gb = pref * t * (Lcb - Lba) := by
  subst epref elam eLcb exc eLba exb
  field_simp
  ring

/-- Take for each solid its Gibbs energy less the chemical potential of the X it holds, per metal atom. At the gas pressure given by y, this quantity for b minus that for a equals (xb − xa)·kT·(Lba − y)/2. -/
theorem grand_potential_difference_from_log_pressure (xa d1 t ga gb mu y xb Lba : ℝ) (hxa : 0 < xa) (hd1 : 0 < d1) (ht : 0 < t)
    (hne : xb - xa ≠ 0) (exb : xb = xa + d1)
    (eLba : Lba = (2 * (gb - ga) / (xb - xa) - mu) / t) :
    gb - xb * (mu + t * y) / 2 - (ga - xa * (mu + t * y) / 2) = (xb - xa) * t * (Lba - y) / 2 := by
  subst eLba exb
  field_simp
  ring

/-- For ΔG = ga + gb·t + gc·t·ln t, t² times the derivative with respect to t of ΔG/(pref·t), the logarithm of the ratio of the stepwise pressures, equals −2(xc − xa)ΔH/((xb − xa)(xc − xb)). Here ΔH = ga − gc·t is the enthalpy of disproportionation for this form of ΔG. -/
theorem temperature_derivative_of_log_stepwise_pressure_ratio (xa d1 d2 t ga gb gc xb xc : ℝ) (hxa : 0 < xa) (hd1 : 0 < d1) (hd2 : 0 < d2) (ht : 0 < t)
    (hne : (xa + d1 - xa) * (xa + d1 + d2 - (xa + d1)) / (2 * (xa + d1 + d2 - xa)) * t ≠ 0)
    (hne1 : 2 * (xa + d1 + d2 - xa) ≠ 0) (hne2 : (xb - xa) * (xc - xb) ≠ 0)
    (exb : xb = xa + d1) (exc : xc = xa + d1 + d2) :
    t ^ 2 * deriv (fun t ↦ (ga + gb * t + gc * t * log t) / ((xa + d1 - xa) * (xa + d1 + d2 - (xa + d1)) / (2 * (xa + d1 + d2 - xa)) * t)) t = (-2) * (xc - xa) * (ga - gc * t) / ((xb - xa) * (xc - xb)) := by
  subst exc exb
  have hder : HasDerivAt (fun t ↦ (ga + gb * t + gc * t * log t) / ((xa + d1 - xa) * (xa + d1 + d2 - (xa + d1)) / (2 * (xa + d1 + d2 - xa)) * t)) _ t :=
    ((((hasDerivAt_id' _).const_mul gb).const_add ga).fun_add (((hasDerivAt_id' _).const_mul gc).fun_mul ((hasDerivAt_id' _).log (by positivity)))).fun_div ((hasDerivAt_id' _).const_mul ((xa + d1 - xa) * (xa + d1 + d2 - (xa + d1)) / (2 * (xa + d1 + d2 - xa)))) hne
  rw [hder.deriv]
  field_simp
  ring

end DissociationPressuresAndDisproportionationOfAn
